import Mathlib

/-!
# Hole diffusion in a polysilicon emitter

In an npn transistor with a polysilicon emitter, holes injected from the base diffuse through a monocrystalline layer, tunnel through an interfacial oxide and diffuse through a polysilicon layer that ends at a metal contact. Both silicon layers are uniformly doped, field-free, in steady state and in low-level injection. The excess hole density is zero at the metal.

Dq, Wq and Lq are the hole diffusion coefficient, thickness and hole diffusion length of the layer considered: the polysilicon in the first theorem, the monocrystalline layer in the other two. Sq is the hole flux leaving the monocrystalline layer at the oxide, divided by the excess hole density there. The position y is the distance from the oxide into the polysilicon; x is the distance from the depletion region's edge into the monocrystalline layer. Density profiles are given up to a constant factor.
-/

open Real

namespace HoleDiffusionInAPolysiliconEmitter

/-- For the excess hole profile sinh((Wq − y)/Lq) in the polysilicon, the diffusion flux entering at y = 0, divided by the excess density there, equals (Dq/Lq) coth(Wq/Lq). -/
theorem polysilicon_entrance_flux_per_excess_density (Dq Wq Lq : ℝ) (hDq : 0 < Dq) (hWq : 0 < Wq) (hLq : 0 < Lq) :
    (-Dq) * deriv (fun y ↦ sinh ((Wq - y) / Lq)) 0 / sinh (Wq / Lq) = Dq / Lq / tanh (Wq / Lq) := by
  have hder : HasDerivAt (fun y ↦ sinh ((Wq - y) / Lq)) _ 0 :=
    (((hasDerivAt_id' _).const_sub Wq).div_const Lq).sinh
  rw [hder.deriv]
  simp only [Real.sinh_eq, Real.cosh_eq, Real.tanh_eq_sinh_div_cosh]
  field_simp
  ring

/-- For the excess hole profile cosh((Wq − x)/Lq) + (Sq Lq/Dq) sinh((Wq − x)/Lq), the diffusion flux at the oxide, x = Wq, equals Sq times the excess density there. -/
theorem monocrystalline_profile_satisfies_oxide_boundary_condition (Dq Wq Lq Sq : ℝ) (hDq : 0 < Dq) (hWq : 0 < Wq) (hLq : 0 < Lq) (hSq : 0 < Sq) :
    (-Dq) * deriv (fun x ↦ cosh ((Wq - x) / Lq) + Sq * Lq / Dq * sinh ((Wq - x) / Lq)) Wq = Sq * (cosh ((Wq - Wq) / Lq) + Sq * Lq / Dq * sinh ((Wq - Wq) / Lq)) := by
  have hder : HasDerivAt (fun x ↦ cosh ((Wq - x) / Lq) + Sq * Lq / Dq * sinh ((Wq - x) / Lq)) _ Wq :=
    (((hasDerivAt_id' _).const_sub Wq).div_const Lq).cosh.fun_add ((((hasDerivAt_id' _).const_sub Wq).div_const Lq).sinh.const_mul (Sq * Lq / Dq))
  rw [hder.deriv]
  simp only [Real.sinh_eq, Real.cosh_eq, Real.tanh_eq_sinh_div_cosh]
  field_simp
  ring

/-- For the same profile, the diffusion flux entering the monocrystalline layer at x = 0, divided by the excess density there, equals (Dq/Lq) (Sq cosh(Wq/Lq) + (Dq/Lq) sinh(Wq/Lq)) / ((Dq/Lq) cosh(Wq/Lq) + Sq sinh(Wq/Lq)). -/
theorem monocrystalline_entrance_flux_per_excess_density (Dq Wq Lq Sq : ℝ) (hDq : 0 < Dq) (hWq : 0 < Wq) (hLq : 0 < Lq) (hSq : 0 < Sq)
    (hne : cosh ((Wq - 0) / Lq) + Sq * Lq / Dq * sinh ((Wq - 0) / Lq) ≠ 0) :
    (-Dq) * deriv (fun x ↦ cosh ((Wq - x) / Lq) + Sq * Lq / Dq * sinh ((Wq - x) / Lq)) 0 / (cosh ((Wq - 0) / Lq) + Sq * Lq / Dq * sinh ((Wq - 0) / Lq)) = Dq / Lq * (Sq * cosh (Wq / Lq) + Dq / Lq * sinh (Wq / Lq)) / (Dq / Lq * cosh (Wq / Lq) + Sq * sinh (Wq / Lq)) := by
  have hder : HasDerivAt (fun x ↦ cosh ((Wq - x) / Lq) + Sq * Lq / Dq * sinh ((Wq - x) / Lq)) _ 0 :=
    (((hasDerivAt_id' _).const_sub Wq).div_const Lq).cosh.fun_add ((((hasDerivAt_id' _).const_sub Wq).div_const Lq).sinh.const_mul (Sq * Lq / Dq))
  rw [hder.deriv]
  simp only [Real.sinh_eq, Real.cosh_eq, Real.tanh_eq_sinh_div_cosh]
  field_simp
  ring

end HoleDiffusionInAPolysiliconEmitter
